import Mathlib

/-!
# Kuwabara factor with slip at the fibre surface

A gas flows slowly across parallel, equal fibres of radius a. The flow is steady, incompressible creeping flow with constant viscosity. Each fibre is impermeable and sits in a coaxial cell of radius a/√al, where al is the solid volume fraction. On the cell boundary the vorticity is zero and the radial velocity is U cos θ, with U the superficial velocity. At the fibre surface the tangential velocity equals the slip length times the shear rate, and sl is the slip length divided by a.

KuS is the Kuwabara factor without slip. Ks is the corresponding factor with slip: the stream function divided by U a sin θ contains the term (1/Ks) x ln x, where x is the distance from the fibre axis divided by a. The pressure drop is proportional to 1/Ks.
-/

open Real

namespace KuwabaraFactorWithSlipAtThe

/-- The factor with slip, written out in the solid fraction and the relative slip length, equals the Kuwabara factor without slip plus the term sl (1 − al)² / (1 + 2 sl). -/
theorem slip_factor_eq_kuwabara_factor_add_slip_term (sl al KuS Ks : ℝ) (hsl : 0 < sl) (hal : 0 < al)
    (eKuS : KuS = (-log al) / 2 - 3 / 4 + al - al ^ 2 / 4)
    (eKs : Ks = KuS + sl * (1 - al) ^ 2 / (1 + 2 * sl)) :
    (-log al) / 2 - 1 / 4 + al / 4 - (1 - al) * (1 - al / 2 + sl * al) / (2 * (1 + 2 * sl)) = Ks := by
  subst eKs eKuS
  field_simp
  ring

/-- The derivative of the Kuwabara factor without slip with respect to the solid volume fraction is −(1 − al)² / (2 al). -/
theorem deriv_kuwabara_factor_wrt_solid_fraction (al : ℝ) (hal : 0 < al) :
    deriv (fun al ↦ (-log al) / 2 - 3 / 4 + al - al ^ 2 / 4) al = (-(1 - al) ^ 2) / (2 * al) := by
  have hder : HasDerivAt (fun al ↦ (-log al) / 2 - 3 / 4 + al - al ^ 2 / 4) _ al :=
    (((((hasDerivAt_id' _).log (by positivity)).fun_neg.div_const 2).sub_const (3 / 4)).fun_add (hasDerivAt_id' _)).fun_sub (((hasDerivAt_id' _).fun_pow 2).div_const 4)
  rw [hder.deriv]
  field_simp
  ring

end KuwabaraFactorWithSlipAtThe
